import Mathlib

/-!
# Planar freezing front with solute trapping: perturbation equation and liquidus slope factor

A dilute binary melt of concentration C₀ freezes steadily at speed V, with melt diffusivity D, no solid diffusion, liquidus slope m and Gibbs–Thomson coefficient Γ. Temperature is uniform along the front. kx is the segregation coefficient (solid over liquid concentration at the interface), kex its equilibrium value.

A front perturbation has wavenumber q and growth rate σ; its concentration field decays as exp(−bz) into the melt. Define Qx = qD/V, yx = bD/V − 1, s = σD/V² and Ax = ΓV/(|m|DΔC), with ΔC = C₀(1 − kx)/kx. For constant kx and m, diffusion gives s = (1 + yx)² − (1 + yx) − Qx², and the interface conditions give s = yx − Ax·Qx²(yx + kx).

With solute trapping (ideal mixing, infinitely fast attachment, no solute drag), |m| is proportional to 1 − kx + kx·log(kx/kex), where log is the natural logarithm.
-/

open Real

namespace PlanarFreezingFrontWithSoluteTrapping

/-- For positive kx, yx, Ax and Qx, the dimensionless growth rate from diffusion minus that from the interface conditions equals the quadratic yx² + Ax·Qx²·yx + Qx²(Ax·kx − 1). -/
theorem growth_rate_difference_eq_quadratic (kx yx Ax Qx : ℝ) (hkx : 0 < kx) (hyx : 0 < yx) (hAx : 0 < Ax) (hQx : 0 < Qx) :
    (1 + yx) ^ 2 - (1 + yx) - Qx ^ 2 - (yx - Ax * Qx ^ 2 * (yx + kx)) = yx ^ 2 + Ax * Qx ^ 2 * yx + Qx ^ 2 * (Ax * kx - 1) := by
  ring

/-- For positive kx and kex, the liquidus slope factor divided by the segregation coefficient, [1 − kx + kx·log(kx/kex)]/kx, has the derivative −(1 − kx)/kx² with respect to kx at fixed kex. -/
theorem deriv_slope_factor_div_segregation_coefficient (kx kex : ℝ) (hkx : 0 < kx) (hkex : 0 < kex) :
    deriv (fun kx ↦ (1 - kx + kx * log (kx / kex)) / kx) kx = (-(1 - kx)) / kx ^ 2 := by
  have hder : HasDerivAt (fun kx ↦ (1 - kx + kx * log (kx / kex)) / kx) _ kx :=
    (((hasDerivAt_id' _).const_sub 1).fun_add ((hasDerivAt_id' _).fun_mul (((hasDerivAt_id' _).div_const kex).log (by positivity)))).fun_div (hasDerivAt_id' _) (by positivity)
  rw [hder.deriv]
  field_simp
  ring

end PlanarFreezingFrontWithSoluteTrapping
